import Mathlib

/-!
# Silicon oxidation in steam and hydrogen beside an oxide-free metal

Flat silicon, bare at time t = 0, oxidises in an ideal mixture of steam and hydrogen at constant temperature and total pressure P, beside a metal that must stay free of oxide. Steam at partial pressure p dissolves in the oxide with solubility coefficient Kh, diffuses quasi-steadily with coefficient D through the thickness x, and reacts at the silicon with first-order rate constant kr, where its concentration is Ci. In the growth law, xs is the thickness at time t for constant p, A = 2·D/kr and b = 2·D·Kh/N, with N water molecules consumed per unit volume of oxide.

The ratio of steam to hydrogen pressure is r; rc is the lowest ratio at which the metal is in equilibrium with one of its oxides. At constant r, a given thickness takes a time proportional to the time factor (1 + r)/r. The relative excess over the time at rc is d, and f is a ratio's fraction of rc.
-/

open Real

namespace SiliconOxidationInSteamAndHydrogen

/-- With the water concentration Ci = Kh·p/(1 + kr·x/D) at the silicon, the diffusion flux through the oxide equals the flux consumed by the reaction. -/
theorem diffusion_flux_eq_reaction_flux (x D kr Kh p Ci : ℝ) (hx : 0 < x) (hD : 0 < D) (hkr : 0 < kr) (hKh : 0 < Kh) (hp : 0 < p)
    (eCi : Ci = Kh * p / (1 + kr * x / D)) :
    D * (Kh * p - Ci) / x = kr * Ci := by
  subst eCi
  field_simp
  ring

/-- At constant steam pressure, the thickness xs = −A/2 + √(A²/4 + b·p·t) satisfies the growth law (2·xs + A)·dxs/dt = b·p. -/
theorem oxide_thickness_satisfies_growth_law (p A b t xs : ℝ) (hp : 0 < p) (hA : 0 < A) (hb : 0 < b) (ht : 0 < t)
    (exs : xs = (-A) / 2 + √(A ^ 2 / 4 + b * p * t)) :
    (2 * xs + A) * deriv (fun t ↦ (-A) / 2 + √(A ^ 2 / 4 + b * p * t)) t = b * p := by
  subst exs
  have hder : HasDerivAt (fun t ↦ (-A) / 2 + √(A ^ 2 / 4 + b * p * t)) _ t :=
    ((((hasDerivAt_id' _).const_mul (b * p)).const_add (A ^ 2 / 4)).sqrt (by positivity)).const_add ((-A) / 2)
  rw [hder.deriv]
  field_simp
  ring

/-- The derivative of the steam pressure P·r/(1 + r) with respect to the steam-to-hydrogen ratio r is P/(1 + r)². -/
theorem deriv_steam_pressure_wrt_ratio (P r : ℝ) (hP : 0 < P) (hr : 0 < r) :
    deriv (fun r ↦ P * r / (1 + r)) r = P / (1 + r) ^ 2 := by
  have hder : HasDerivAt (fun r ↦ P * r / (1 + r)) _ r :=
    ((hasDerivAt_id' _).const_mul P).fun_div ((hasDerivAt_id' _).const_add 1) (by positivity)
  rw [hder.deriv]
  ring

/-- At the steam-to-hydrogen ratio rc/(1 + d·(1 + rc)), the time factor is 1 + d times its value at the threshold rc. -/
theorem time_factor_at_ratio_for_planned_excess (rc d : ℝ) (hrc : 0 < rc) (hd : 0 < d) :
    (1 + rc / (1 + d * (1 + rc))) / (rc / (1 + d * (1 + rc))) = (1 + d) * (1 + rc) / rc := by
  field_simp
  ring

/-- The time factor at the ratio f·rc, divided by the time factor at the threshold rc, is (1 + f·rc)/(f·(1 + rc)). -/
theorem relative_time_at_fraction_of_threshold (rc f : ℝ) (hrc : 0 < rc) (hf : 0 < f) :
    (1 + f * rc) / (f * rc) / ((1 + rc) / rc) = (1 + f * rc) / (f * (1 + rc)) := by
  field_simp

/-- The logarithmic derivative of the time factor (1 + rc)/rc with respect to ln rc is −1/(1 + rc). -/
theorem log_sensitivity_of_time_factor_to_threshold (rc : ℝ) (hrc : 0 < rc) :
    rc * deriv (fun rc ↦ log ((1 + rc) / rc)) rc = (-1) / (1 + rc) := by
  have hder : HasDerivAt (fun rc ↦ log ((1 + rc) / rc)) _ rc :=
    (((hasDerivAt_id' _).const_add 1).fun_div (hasDerivAt_id' _) (by positivity)).log (by positivity)
  rw [hder.deriv]
  field_simp
  ring

end SiliconOxidationInSteamAndHydrogen
